import Mathlib

/-!
# Nucleation and spreading of islands on a triangular grid

Unwanted islands form during cyclic deposition on a surface that should stay bare. The surface is modelled as an initially bare triangular grid. In each cycle, every covered site first covers its six neighbours; then every site still bare nucleates independently with probability ps. Distance is the least number of neighbour steps. The hexagon of radius m around a site holds 3m² + 3m + 1 sites, and n is the number of cycles. This hexagon is bare after n cycles exactly when the hexagon of radius m + 1 was bare after n − 1 cycles and its own sites all fail to nucleate in cycle n. Its probability of being bare is thus a power of 1 − ps, whose exponent counts the trials that must fail. The theorems are algebraic steps of this count, with ps, m and n taken as positive reals.
-/

open Real

namespace NucleationAndSpreadingOfIslandsOn

/-- The probabilities of the three ways a site is covered within two cycles (nucleation in cycle 1, spreading from a neighbour in cycle 2, nucleation in cycle 2) add up to 1 − (1 − ps)⁸. -/
theorem two_cycle_coverage_terms_sum (ps : ℝ) (hps : 0 < ps) :
    ps + (1 - ps) * (1 - (1 - ps) ^ 6) + (1 - ps) ^ 7 * ps = 1 - (1 - ps) ^ 8 := by
  ring

/-- The site count 3m² + 3m + 1 of the hexagon of radius m equals the difference of cubes (m + 1)³ − m³. -/
theorem hexagon_site_count_eq_difference_of_cubes (m : ℝ) (hm : 0 < m) :
    3 * m ^ 2 + 3 * m + 1 = (m + 1) ^ 3 - m ^ 3 := by
  ring

/-- Adding the site count 3m² + 3m + 1 to the exponent (m + n)³ − (m + 1)³ for radius m + 1 and n − 1 cycles gives (m + n)³ − m³, the exponent for radius m and n cycles. -/
theorem bare_hexagon_exponent_telescoping_step (n m : ℝ) (hn : 0 < n) (hm : 0 < m) :
    3 * m ^ 2 + 3 * m + 1 + ((m + 1 + n - 1) ^ 3 - (m + 1) ^ 3) = (m + n) ^ 3 - m ^ 3 := by
  ring

end NucleationAndSpreadingOfIslandsOn
